import Mathlib

/-!
# Non-zero crossing of the current–voltage curves in an Ag/GeSe/Pt memory cell

A GeSe film between a silver and a platinum electrode conducts through ions and electrons in parallel. The voltage v is the potential of the Ag terminal minus that of the Pt terminal, and current is positive when it flows through the film from Ag to Pt. The ionic branch has resistance Ri and a source voltage Em, taken as positive, which is the sum of the Nernst term, the diffusion potential and the Gibbs–Thomson term. Its current is (v − Em)/Ri. The electronic branch has resistance Rl and carries v/Rl. The total current is the sum of the two. The symbol ti is the ionic fraction of the total conductance, Rl/(Rl + Ri). Switching the cell from OFF to ON changes the electronic resistance from Rl to Rm and leaves Em and Ri unchanged.
-/

open Real

namespace NonZeroCrossingOfTheCurrent

/-- At zero voltage the total current is minus the source voltage of the ionic branch divided by the ionic resistance. The electronic resistance drops out. -/
theorem total_current_at_zero_voltage (Em Ri Rl : ℝ) (hEm : 0 < Em) (hRi : 0 < Ri) (hRl : 0 < Rl) :
    (0 - Em) / Ri + 0 / Rl = (-Em) / Ri := by
  ring

/-- At a positive voltage, the total current equals the total conductance times the difference between the applied voltage and the ionic conductance fraction times the source voltage. -/
theorem total_current_eq_conductance_mul_voltage_offset (v Em Ri Rl ti : ℝ) (hv : 0 < v) (hEm : 0 < Em) (hRi : 0 < Ri) (hRl : 0 < Rl)
    (eti : ti = Rl / (Rl + Ri)) :
    (v - Em) / Ri + v / Rl = (1 / Ri + 1 / Rl) * (v - ti * Em) := by
  subst eti
  field_simp
  ring

/-- At a positive voltage, the ON current minus the OFF current equals the voltage times the difference of the electronic conductances in the two states. -/
theorem on_off_current_difference (v Em Ri Rl Rm : ℝ) (hv : 0 < v) (hEm : 0 < Em) (hRi : 0 < Ri) (hRl : 0 < Rl)
    (hRm : 0 < Rm) :
    (v - Em) / Ri + v / Rm - ((v - Em) / Ri + v / Rl) = v * (1 / Rm - 1 / Rl) := by
  ring

end NonZeroCrossingOfTheCurrent
